import Mathlib

/-!
# Pair breakup and burial in a rate model of GaAs growth

Separated Ga and As adatoms (state S) and a bound GaAs pair (state P) interconvert through intermediate A or B with constant rates k_ij from i to j. Without growth, detailed balance holds with equilibrium probabilities π_i. Growth adds one-way burial P → S at rate f, multiplying the stationary ratio of P to S by 1/(1 + ε). Here ε = fτ, 1/τ = 1/τ_A + 1/τ_B, and τ_A, τ_B are the routes' breakup times.

In the theorems, x is ε; wA and wP are π_A and π_P; cSA = π_S k_SA = π_A k_AS and cAP = π_A k_AP = π_P k_PA are equilibrium one-way fluxes. All are positive. Thus cAP/wP = k_PA, cSA/wA = k_AS and cAP/wA = k_AP. The symbol tA is τ_A, defined as wP·(1/cSA + 1/cAP).
-/

open Real

namespace PairBreakupAndBurialInA

/-- For ε > 0, the factor 1/(1 + ε) multiplying the pair ratio equals the first-order expression 1 − ε plus the remainder ε²/(1 + ε). -/
theorem pair_ratio_factor_eq_first_order_plus_remainder (x : ℝ) (hx : 0 < x) :
    1 / (1 + x) = 1 - x + x ^ 2 / (1 + x) := by
  field_simp
  ring

/-- The inverse breakup time 1/τ_A of route A equals the rate k_PA of leaving the pair state for A, times the probability k_AS/(k_AS + k_AP) of continuing from A to S at the next step. The rates are written as equilibrium fluxes divided by equilibrium probabilities. -/
theorem inverse_breakup_time_eq_exit_rate_mul_branching_probability (cSA cAP wA wP tA : ℝ) (hcSA : 0 < cSA) (hcAP : 0 < cAP) (hwA : 0 < wA) (hwP : 0 < wP)
    (etA : tA = wP * (1 / cSA + 1 / cAP)) :
    1 / tA = cAP / wP * (cSA / wA) / (cSA / wA + cAP / wA) := by
  subst etA
  field_simp
  ring

end PairBreakupAndBurialInA
